import Mathlib

/-!
# Carrier lifetimes at low and high injection for a single deep level

In a uniform, nondegenerate semiconductor in a steady state, electrons and holes recombine only through one level of metal centres with concentration N. A centre is filled (holds the level's electron) or empty. Empty centres capture electrons with coefficient a, filled centres capture holes with coefficient b. The electron and hole densities are n and p, their equilibrium values x and y; d is the excess density, equal for both carriers. With the Fermi energy at the level, the bands would hold the densities u (electrons) and v = x·y/u (holes). Each filled centre emits electrons at the rate a·u, each empty centre holes at the rate b·v. The filled fraction is fs, or fd at excess density d. The lifetime tauf is d divided by the net recombination rate per volume; low and high are its limits for small and large d.
-/

open Real

namespace CarrierLifetimesAtLowAndHigh

/-- At the filled fraction fs, the net capture rate of electrons per centre equals the net capture rate of holes per centre. -/
theorem filled_fraction_balances_net_captures (a b n p u v fs : ℝ) (ha : 0 < a) (hb : 0 < b) (hn : 0 < n) (hp : 0 < p) (hu : 0 < u)
    (hv : 0 < v) (efs : fs = (a * n + b * v) / (a * (n + u) + b * (p + v))) :
    a * n * (1 - fs) - a * u * fs = b * p * fs - b * v * (1 - fs) := by
  subst efs
  field_simp
  ring

/-- At the filled fraction fs, the net electron capture rate per volume equals N·a·b·(n·p − u·v) divided by a·(n + u) + b·(p + v). -/
theorem net_recombination_rate_through_level (a b N n p u v fs : ℝ) (ha : 0 < a) (hb : 0 < b) (hN : 0 < N) (hn : 0 < n) (hp : 0 < p)
    (hu : 0 < u) (hv : 0 < v) (efs : fs = (a * n + b * v) / (a * (n + u) + b * (p + v))) :
    N * (a * n * (1 - fs) - a * u * fs) = N * a * b * (n * p - u * v) / (a * (n + u) + b * (p + v)) := by
  subst efs
  field_simp
  ring

/-- The filled fraction at excess density d minus its equilibrium value x/(x + u) equals d times a difference, divided by a·(x + d + u) + b·(y + d + v). The difference is a times the equilibrium empty fraction minus b times the equilibrium filled fraction. -/
theorem occupation_change_under_injection (a b u x y d fd : ℝ) (ha : 0 < a) (hb : 0 < b) (hu : 0 < u) (hx : 0 < x) (hy : 0 < y)
    (hd : 0 < d)
    (efd : fd = (a * (x + d) + b * x * y / u) / (a * (x + d + u) + b * (y + d + x * y / u))) :
    fd - x / (x + u) = d * (a * u / (x + u) - b * x / (x + u)) / (a * (x + d + u) + b * (y + d + x * y / u)) := by
  subst efd
  field_simp
  ring

/-- The lifetime at excess density d is a weighted mean of the low-injection and high-injection lifetimes, in which the high-injection lifetime has the weight d/(x + y + d). -/
theorem lifetime_is_weighted_mean_of_limits (a b N u x y d high low tauf : ℝ) (ha : 0 < a) (hb : 0 < b) (hN : 0 < N) (hu : 0 < u)
    (hx : 0 < x) (hy : 0 < y) (hd : 0 < d) (ehigh : high = 1 / (N * a) + 1 / (N * b))
    (elow : low = ((x + u) / (N * b) + (y + x * y / u) / (N * a)) / (x + y))
    (etauf : tauf = ((x + u + d) / (N * b) + (y + x * y / u + d) / (N * a)) / (x + y + d)) :
    tauf = (1 - d / (x + y + d)) * low + d / (x + y + d) * high := by
  subst etauf elow ehigh
  field_simp
  ring

/-- The ratio of the high-injection to the low-injection lifetime is (1 + b/a)·(1 + y/x) divided by 1 + (u + (b/a)·(y + v))/x. -/
theorem lifetime_ratio_in_n_type_form (a b N u x y high low : ℝ) (ha : 0 < a) (hb : 0 < b) (hN : 0 < N) (hu : 0 < u)
    (hx : 0 < x) (hy : 0 < y) (ehigh : high = 1 / (N * a) + 1 / (N * b))
    (elow : low = ((x + u) / (N * b) + (y + x * y / u) / (N * a)) / (x + y)) :
    high / low = (1 + b / a) * (1 + y / x) / (1 + (u + b / a * (y + x * y / u)) / x) := by
  subst elow ehigh
  field_simp
  ring

/-- The same lifetime ratio is (1 + a/b)·(1 + x/y) divided by 1 + (v + (a/b)·(x + u))/y. -/
theorem lifetime_ratio_in_p_type_form (a b N u x y high low : ℝ) (ha : 0 < a) (hb : 0 < b) (hN : 0 < N) (hu : 0 < u)
    (hx : 0 < x) (hy : 0 < y) (ehigh : high = 1 / (N * a) + 1 / (N * b))
    (elow : low = ((x + u) / (N * b) + (y + x * y / u) / (N * a)) / (x + y)) :
    high / low = (1 + a / b) * (1 + x / y) / (1 + (x * y / u + a / b * (x + u)) / y) := by
  subst elow ehigh
  field_simp
  ring

/-- With emission and equilibrium minority carriers neglected, the ratio of the high-injection to the low-injection lifetime is 1 + b/a in n-type and 1 + a/b in p-type material. The reciprocals of these two ratios add up to 1. -/
theorem reciprocal_n_and_p_type_ratios_sum_to_one (a b : ℝ) (ha : 0 < a) (hb : 0 < b) :
    1 / (1 + b / a) + 1 / (1 + a / b) = 1 := by
  field_simp
  ring

/-- The n-type lifetime ratio 1 + b/a, divided by the ratio b/a of the capture coefficients, equals the p-type lifetime ratio 1 + a/b. -/
theorem n_type_ratio_over_capture_ratio_eq_p_type_ratio (a b : ℝ) (ha : 0 < a) (hb : 0 < b) :
    (1 + b / a) / (b / a) = 1 + a / b := by
  field_simp
  ring

end CarrierLifetimesAtLowAndHigh
